import Mathlib

/-!
# Vacancy-enhanced oxidation of doped silicon

The growth rate of a thermal oxide on silicon, in the limit of zero oxide thickness, is modelled as k0 + k1·C, where C is the total vacancy concentration in the silicon. Here k0 is the vacancy-independent part of the rate and k1 the coefficient of C. The value of C in intrinsic silicon at the same temperature is cv, and v = C/cv.

The vacancies are dilute and in equilibrium, and carriers follow Boltzmann statistics, so the neutral vacancy concentration does not depend on doping. In intrinsic silicon, ap, am and ad are the concentrations of singly positive, singly negative and doubly negative vacancies, each divided by that of neutral ones. The hole concentration divided by the intrinsic carrier concentration is w. Doping multiplies the three charged concentrations by w, 1/w and 1/w², respectively.
-/

open Real

namespace VacancyEnhancedOxidationOfDopedSilicon

/-- The oxidation rate divided by its intrinsic value equals 1 + γ(v − 1), where γ = k1·cv/(k0 + k1·cv) is the vacancy share of the intrinsic rate. -/
theorem oxidation_rate_ratio_eq_one_add_vacancy_share_mul (k0 k1 cv v : ℝ) (hk0 : 0 < k0) (hk1 : 0 < k1) (hcv : 0 < cv) (hv : 0 < v) :
    (k0 + k1 * v * cv) / (k0 + k1 * cv) = 1 + k1 * cv / (k0 + k1 * cv) * (v - 1) := by
  field_simp
  ring

/-- The change in total vacancy concentration from its intrinsic value, in units of the neutral vacancy concentration, factors into w − 1 and the bracket ap − am/w − ad(w + 1)/w². -/
theorem vacancy_change_factored_in_hole_ratio (ap am ad w : ℝ) (hap : 0 < ap) (ham : 0 < am) (had : 0 < ad) (hw : 0 < w) :
    ap * w + am / w + ad / w ^ 2 - ap - am - ad = (w - 1) * (ap - am / w - ad * (w + 1) / w ^ 2) := by
  field_simp
  ring

end VacancyEnhancedOxidationOfDopedSilicon
